import Mathlib

/-!
# Spin diffusion between the two contacts of a non-local spin valve

A uniform semiconductor channel carries a ferromagnetic injector and a ferromagnetic detector, treated as points along its length. Transport is linear, with equal conductivity for both spins. The spin voltage u is half the difference between the spin-up and spin-down electrochemical potentials, written as voltages. Its values at the injector and detector are u1 and u2, both taken as positive.

Position x is measured from the injector in units of the spin diffusion length, and delta is the contact separation in the same units. Between the contacts, the diffusion profile is u(x) = (u1 sinh(delta − x) + u2 sinh x) / sinh delta. The symbols cc and ss stand for coth delta and 1/sinh delta. The spin current in the +x direction is −(du/dx)/R_s, where R_s is resistivity times spin diffusion length divided by the channel's cross-section.
-/

open Real

namespace SpinDiffusionBetweenTheTwoContacts

/-- For the given profile between the contacts, −du/dx at the injector equals u1 coth delta − u2 / sinh delta. This is R_s times the spin current that flows from the injector node into the section between the contacts. -/
theorem neg_spin_voltage_slope_at_injector (delta u1 u2 cc ss : ℝ) (hdelta : 0 < delta) (hu1 : 0 < u1) (hu2 : 0 < u2)
    (ecc : cc = cosh delta / sinh delta) (ess : ss = 1 / sinh delta) :
    -deriv (fun x ↦ (u1 * sinh (delta - x) + u2 * sinh x) / sinh delta) 0 = u1 * cc - u2 * ss := by
  subst ess ecc
  have hder : HasDerivAt (fun x ↦ (u1 * sinh (delta - x) + u2 * sinh x) / sinh delta) _ 0 :=
    ((((hasDerivAt_id' _).const_sub delta).sinh.const_mul u1).fun_add ((hasDerivAt_id' _).sinh.const_mul u2)).div_const (sinh delta)
  rw [hder.deriv]
  simp
  ring

/-- For the same profile, du/dx at the detector equals u2 coth delta − u1 / sinh delta. This is R_s times the spin current that flows from the detector node back into the section between the contacts. -/
theorem spin_voltage_slope_at_detector (delta u1 u2 cc ss : ℝ) (hdelta : 0 < delta) (hu1 : 0 < u1) (hu2 : 0 < u2)
    (ecc : cc = cosh delta / sinh delta) (ess : ss = 1 / sinh delta) :
    deriv (fun x ↦ (u1 * sinh (delta - x) + u2 * sinh x) / sinh delta) delta = u2 * cc - u1 * ss := by
  subst ess ecc
  have hder : HasDerivAt (fun x ↦ (u1 * sinh (delta - x) + u2 * sinh x) / sinh delta) _ delta :=
    ((((hasDerivAt_id' _).const_sub delta).sinh.const_mul u1).fun_add ((hasDerivAt_id' _).sinh.const_mul u2)).div_const (sinh delta)
  rw [hder.deriv]
  simp
  ring

end SpinDiffusionBetweenTheTwoContacts
